import Mathlib

/-!
# Nearest-neighbour distances of threading dislocations in GaN: Poisson pattern and pair model

Threading dislocations meet the surface of a GaN layer in a homogeneous pattern of points; Dd is their number per unit area. In a Poisson pattern, the probability that a dislocation's nearest neighbour is farther away than the distance r is exp(−π·Dd·r²). Minus its derivative with respect to r is the probability density of the nearest-neighbour distance.

The Clark–Evans ratio Rs is the observed mean nearest-neighbour distance divided by the Poisson mean 1/(2√Dd). In a pair model, a fraction fs of the dislocations occur in pairs of zero separation and the rest are single; pairs and singles occupy independent Poisson patterns of sites. The expected ratio is then (1 − fs)/√(1 − fs/2), and fs is estimated by equating this to Rs. The theorems take these expressions as given and prove one calculus step and one algebra step.
-/

open Real

namespace NearestNeighbourDistancesOfThreadingDislocations

/-- For positive r and Dd, minus the derivative with respect to r of exp(−π·Dd·r²), the Poisson probability of no neighbour within r, equals 2π·Dd·r·exp(−π·Dd·r²). -/
theorem neg_deriv_poisson_survival_function (r Dd : ℝ) (hr : 0 < r) (hDd : 0 < Dd) :
    -deriv (fun r ↦ exp ((-π) * Dd * r ^ 2)) r = 2 * π * Dd * r * exp ((-π) * Dd * r ^ 2) := by
  have hder : HasDerivAt (fun r ↦ exp ((-π) * Dd * r ^ 2)) _ r :=
    (((hasDerivAt_id' _).fun_pow 2).const_mul ((-π) * Dd)).exp
  rw [hder.deriv]
  ring

/-- For positive Rs and fs, the difference of the two sides of the squared pair-model condition (1 − fs)² = Rs²·(1 − fs/2) equals fs² − (2 − Rs²/2)·fs + 1 − Rs², a quadratic in the paired fraction fs. -/
theorem squared_ratio_condition_expands_to_quadratic_in_paired_fraction (Rs fs : ℝ) (hRs : 0 < Rs) (hfs : 0 < fs) :
    (1 - fs) ^ 2 - Rs ^ 2 * (1 - fs / 2) = fs ^ 2 - (2 - Rs ^ 2 / 2) * fs + 1 - Rs ^ 2 := by
  ring

end NearestNeighbourDistancesOfThreadingDislocations
